import Mathlib

/-!
# Two expressions for a second-order pair coefficient in CN_n^ν and RN_n^ν sequences

Under magic-angle spinning, a CN_n^ν or RN_n^ν sequence fills n rotor periods with N radio-frequency elements of length τ. An interaction term a, with spin tensor T_a and element-averaged amplitude F_a, gains a factor z_a, an Nth root of unity, from each element to the next. It is forbidden if z_a ≠ 1. Two forbidden terms with z_a z_b = 1 contribute a multiple of (τ/(2i)) F_a F_b [T_b, T_a] to the second-order average Hamiltonian, besides their contribution within single elements. With both orderings collected, the Magnus expansion gives the coefficient 1/(z_a − 1) − 1/(z_b − 1), and a normal form of the one-element propagator gives (z_b − z_a)/[(z_a − 1)(z_b − 1)]. In the theorems, a positive real variable zz replaces the complex z_a, and 1/zz replaces z_b.
-/

open Real

namespace TwoExpressionsForASecondOrder

/-- For positive real zz ≠ 1, the Magnus expression for the pair coefficient, 1/(zz − 1) − 1/(1/zz − 1), equals (zz + 1)/(zz − 1). -/
theorem magnus_pair_expression_for_positive_real (zz : ℝ) (hzz : 0 < zz) (hne : zz - 1 ≠ 0) (hne1 : 1 / zz - 1 ≠ 0) :
    1 / (zz - 1) - 1 / (1 / zz - 1) = (zz + 1) / (zz - 1) := by
  grind

/-- For positive real zz ≠ 1, the normal-form expression for the pair coefficient, (1/zz − zz)/[(zz − 1)(1/zz − 1)], equals (zz + 1)/(zz − 1). -/
theorem normal_form_pair_expression_for_positive_real (zz : ℝ) (hzz : 0 < zz) (hne : (zz - 1) * (1 / zz - 1) ≠ 0) (hne1 : zz - 1 ≠ 0) :
    (1 / zz - zz) / ((zz - 1) * (1 / zz - 1)) = (zz + 1) / (zz - 1) := by
  grind

end TwoExpressionsForASecondOrder
